import Mathlib

/-!
# Derivatives of the Gibbs energy of mixing of an ideal gas and of the logarithm of the ammonia reaction quotient

An ideal gas mixture is held at fixed temperature T and pressure; R is the gas constant and log the natural logarithm.

In the first theorem, r, s and t are the amounts of three gas species. The Gibbs energy of mixing divided by RT is the sum of each amount times the logarithm of its mole fraction.

In the second theorem, ammonia decomposes by 2 NH₃ → N₂ + 3 H₂ in a feed of N₂, NH₃, HF and SiF₄. Here r is the amount of NH₃ fed, s the amount of N₂ fed, t the total amount fed, and x the fraction of the ammonia decomposed. The amounts are then n(NH₃) = r(1 − x), n(N₂) = s + rx/2 and n(H₂) = 3rx/2, and the total is N = t + rx. The reaction quotient in mole fractions is Q = n(N₂)n(H₂)³/(n(NH₃)²N²).
-/

open Real

namespace DerivativesOfTheGibbsEnergyOf

/-- For an ideal mixture of three gases with positive amounts r, s and t, the derivative of the Gibbs energy of mixing divided by RT with respect to r, at fixed s and t, is the logarithm of that species' mole fraction r/(r + s + t). -/
theorem deriv_mixing_gibbs_energy_eq_log_mole_fraction (r s t : ℝ) (hr : 0 < r) (hs : 0 < s) (ht : 0 < t) :
    deriv (fun r ↦ r * log (r / (r + s + t)) + s * log (s / (r + s + t)) + t * log (t / (r + s + t))) r = log (r / (r + s + t)) := by
  have hder : HasDerivAt (fun r ↦ r * log (r / (r + s + t)) + s * log (s / (r + s + t)) + t * log (t / (r + s + t))) _ r :=
    (((hasDerivAt_id' _).fun_mul (((hasDerivAt_id' _).fun_div (((hasDerivAt_id' _).add_const s).add_const t) (by positivity)).log (by positivity))).fun_add ((((hasDerivAt_const _ s).fun_div (((hasDerivAt_id' _).add_const s).add_const t) (by positivity)).log (by positivity)).const_mul s)).fun_add ((((hasDerivAt_const _ t).fun_div (((hasDerivAt_id' _).add_const s).add_const t) (by positivity)).log (by positivity)).const_mul t)
  rw [hder.deriv]
  field_simp
  ring

/-- For positive r, s and t, and for x > 0 with x ≠ 1, the derivative of ln Q with respect to the decomposed fraction x is r/(2n(N₂)) + 3/x + 2/(1 − x) − 2r/N. -/
theorem deriv_log_ammonia_reaction_quotient (x r s t : ℝ) (hx : 0 < x) (hr : 0 < r) (hs : 0 < s) (ht : 0 < t)
    (hne : (r * (1 - x)) ^ 2 * (t + r * x) ^ 2 ≠ 0) (hne1 : 1 - x ≠ 0) :
    deriv (fun x ↦ log ((s + r * x / 2) * (3 * r * x / 2) ^ 3 / ((r * (1 - x)) ^ 2 * (t + r * x) ^ 2))) x = r / (2 * (s + r * x / 2)) + 3 / x + 2 / (1 - x) - 2 * r / (t + r * x) := by
  have hder : HasDerivAt (fun x ↦ log ((s + r * x / 2) * (3 * r * x / 2) ^ 3 / ((r * (1 - x)) ^ 2 * (t + r * x) ^ 2))) _ x :=
    ((((((hasDerivAt_id' _).const_mul r).div_const 2).const_add s).fun_mul ((((hasDerivAt_id' _).const_mul (3 * r)).div_const 2).fun_pow 3)).fun_div (((((hasDerivAt_id' _).const_sub 1).const_mul r).fun_pow 2).fun_mul ((((hasDerivAt_id' _).const_mul r).const_add t).fun_pow 2)) hne).log (by positivity)
  rw [hder.deriv]
  field_simp
  ring

end DerivativesOfTheGibbsEnergyOf
